import Mathlib

/-!
# Bending stiffness and bending energy of two plates closing a wavy gap

Two linearly elastic plates, free of stress at first, bend along one direction x until the gap g(x) between them is closed. The gap's wavelength is much larger than the plate thicknesses. The deflections u₁ and u₂ both count positive when they reduce the gap, so closure means u₁ + u₂ = g.

For an isotropic plate material, Ey is Young's modulus, nu is Poisson's ratio, and c11 and c12 are the elastic constants C₁₁ and C₁₂. D1 and D2 are the bending stiffnesses of the plates per unit width, and Dst = D1·D2/(D1 + D2) is their combined stiffness. At a given x, q is the second derivative of u₁ with respect to x, and G is that of g. The second derivative of u₂ is then G − q.
-/

open Real

namespace BendingStiffnessAndBendingEnergyOf

/-- For an isotropic material, the plate modulus C₁₁ − C₁₂²/C₁₁ equals Young's modulus divided by 1 − ν², where ν is Poisson's ratio. -/
theorem plate_modulus_of_isotropic_material (Ey nu c11 c12 : ℝ) (hEy : 0 < Ey) (hnu : 0 < nu) (hne : (1 + nu) * (1 - 2 * nu) ≠ 0)
    (hne1 : c11 ≠ 0) (hne2 : 1 - nu ^ 2 ≠ 0)
    (ec11 : c11 = Ey * (1 - nu) / ((1 + nu) * (1 - 2 * nu)))
    (ec12 : c12 = Ey * nu / ((1 + nu) * (1 - 2 * nu))) :
    c11 - c12 ^ 2 / c11 = Ey / (1 - nu ^ 2) := by
  subst ec12 ec11
  grind

/-- Twice the bending energy per area of the closed pair is the sum of a square weighted by D1 + D2 and the term Dst·G². The square contains the difference between the curvature q of plate 1 and the share D2/(D1 + D2) of G. -/
theorem bending_energy_complete_square (D1 D2 q G Dst : ℝ) (hD1 : 0 < D1) (hD2 : 0 < D2) (eDst : Dst = D1 * D2 / (D1 + D2)) :
    D1 * q ^ 2 + D2 * (G - q) ^ 2 = (D1 + D2) * (q - D2 * G / (D1 + D2)) ^ 2 + Dst * G ^ 2 := by
  subst eDst
  field_simp
  ring

end BendingStiffnessAndBendingEnergyOf
